import Mathlib

/-!
# Rate of vacancy passage round the six-membered ring of an arsenic E-centre in germanium

A vacancy passes a fixed arsenic atom in germanium along the ring sites 1, 2, 3, 2′, 1′. Jumps are Markovian, connect adjacent sites and stay on this mirror-symmetric path; the three inner sites are weakly populated. The passage rate is then k = k₁₂k₂₃/(2(k₂₁ + k₂₃)), taken as given here. The jump rate from site i to j is kᵢⱼ = ν·exp(−(Sᵢⱼ − Eᵢ)/(k_B T)), with common prefactor ν, saddle energies Sᵢⱼ = Sⱼᵢ and site levels Eᵢ, measured from E₁ = 0. Energies and ν are independent of the temperature T; k_B is Boltzmann's constant.

In the first theorem, u = S₁₂/(k_B T), v = S₂₃/(k_B T) and g = E₂/(k_B T). In the second, x = 1/(k_B T), while u = S₁₂ and v = S₂₃ are the saddle energies themselves.
-/

open Real

namespace RateOfVacancyPassageRoundThe

/-- For positive u, v and g, inserting the Arrhenius jump rates into k₁₂k₂₃/(2(k₂₁ + k₂₃)) gives k/ν = 1/(2(exp u + exp v)). The level of site 2 cancels. -/
theorem passage_rate_in_terms_of_saddle_energies (u v g : ℝ) (hu : 0 < u) (hv : 0 < v) (hg : 0 < g) :
    exp (-u) * exp (-(v - g)) / (2 * (exp (-(u - g)) + exp (-(v - g)))) = 1 / (2 * (exp u + exp v)) := by
  simp only [Real.exp_add, Real.exp_sub, Real.exp_neg]
  field_simp
  ring

/-- For positive x, u and v, the derivative of ln(k/ν) = −ln(2(exp(xu) + exp(xv))) with respect to x = 1/(k_B T) is minus the mean of the saddle energies u and v, weighted by exp(xu) and exp(xv) respectively. -/
theorem log_rate_derivative_eq_neg_weighted_mean_of_saddle_energies (x u v : ℝ) (hx : 0 < x) (hu : 0 < u) (hv : 0 < v) :
    deriv (fun x ↦ -log (2 * (exp (x * u) + exp (x * v)))) x = (-(u * exp (x * u) + v * exp (x * v))) / (exp (x * u) + exp (x * v)) := by
  have hder : HasDerivAt (fun x ↦ -log (2 * (exp (x * u) + exp (x * v)))) _ x :=
    (((((hasDerivAt_id' _).mul_const u).exp.fun_add ((hasDerivAt_id' _).mul_const v).exp).const_mul 2).log (by positivity)).fun_neg
  rw [hder.deriv]
  field_simp

end RateOfVacancyPassageRoundThe
